import Mathlib

/-!
# Electron loss through a p/p+ back-surface junction

A p region of a silicon sensor borders a more heavily doped p+ layer, which ends at an outer surface. The state is steady, one-dimensional and at a single temperature, with low injection and flat quasi-Fermi levels across the junction. The layer is uniform, field-free and without photogeneration.

N1 and N2 are the ionised acceptor densities of the p region and the p+ layer, n1 and n2 their effective intrinsic densities. v is the excess electron density (density minus equilibrium value) at the p-side edge of the junction, and r = N1·n2²/(N2·n1²). In the layer, D is the electron diffusion coefficient, L the electron diffusion length, x the distance from the junction and w the layer thickness. Sv is the surface recombination velocity at the outer surface.
-/

open Real

namespace ElectronLossThroughAPP

/-- With excess electron densities v on the p side and r·v on the p+ side, the product of electron and hole densities, divided by the squared effective intrinsic density, is the same on both sides of the junction. -/
theorem normalized_pn_product_eq_across_junction (N1 N2 n1 n2 v r : ℝ) (hN1 : 0 < N1) (hN2 : 0 < N2) (hn1 : 0 < n1) (hn2 : 0 < n2)
    (hv : 0 < v) (er : r = N1 * n2 ^ 2 / (N2 * n1 ^ 2)) :
    (n1 ^ 2 / N1 + v) * N1 / n1 ^ 2 = (n2 ^ 2 / N2 + r * v) * N2 / n2 ^ 2 := by
  subst er
  field_simp

/-- For the excess electron density profile cosh((w − x)/L) + (Sv·L/D)·sinh((w − x)/L), scaled to 1 at the outer surface, the diffusive electron flux at that surface equals Sv times the excess density there. -/
theorem diffusive_flux_eq_surface_recombination (D L w Sv : ℝ) (hD : 0 < D) (hL : 0 < L) (hw : 0 < w) (hSv : 0 < Sv) :
    (-D) * deriv (fun x ↦ cosh ((w - x) / L) + Sv * L / D * sinh ((w - x) / L)) w = Sv * (cosh ((w - w) / L) + Sv * L / D * sinh ((w - w) / L)) := by
  have hder : HasDerivAt (fun x ↦ cosh ((w - x) / L) + Sv * L / D * sinh ((w - x) / L)) _ w :=
    (((hasDerivAt_id' _).const_sub w).div_const L).cosh.fun_add ((((hasDerivAt_id' _).const_sub w).div_const L).sinh.const_mul (Sv * L / D))
  rw [hder.deriv]
  simp only [Real.sinh_eq, Real.cosh_eq, Real.tanh_eq_sinh_div_cosh]
  field_simp
  ring

/-- At zero layer thickness, the formula for the ratio of electron flux to excess electron density at the layer's inner edge gives the surface recombination velocity Sv. -/
theorem layer_velocity_at_zero_thickness (D L Sv : ℝ) (hD : 0 < D) (hL : 0 < L) (hSv : 0 < Sv)
    (hne : 1 + Sv * L / D * tanh (0 / L) ≠ 0) :
    D / L * (Sv * L / D + tanh (0 / L)) / (1 + Sv * L / D * tanh (0 / L)) = Sv := by
  simp only [Real.sinh_eq, Real.cosh_eq, Real.tanh_eq_sinh_div_cosh]
  field_simp
  ring

end ElectronLossThroughAPP
